import Mathlib

/-!
# Quasi-steady F atoms and F₂ decay in the NO–F₂ reaction

NO and F₂ react in a closed, well-mixed, isothermal vessel of fixed volume by two irreversible steps: NO + F₂ → FNO + F, at rate R₁ = ka·nn·aa, and F + NO + M → FNO + M, at rate R₂ = kb·mm·nn·[F]. Here ka and kb are the rate coefficients, nn and aa the number densities of NO and F₂, and mm the constant third-body density. F is taken as quasi-steady, with density ka·aa/(kb·mm).

Further, x = [F₂]/[F₂]₀ is the fraction of F₂ remaining, rr = [NO]₀/[F₂]₀ the starting ratio, and v = ka·[F₂]₀·t the dimensionless time, with t the time. Since both steps consume NO, the quasi-steady treatment gives [NO] = [F₂]₀(rr − 2 + 2x), and the F₂ decay equation becomes dx/dv = −x(rr − 2 + 2x).
-/

open Real

namespace QuasiSteadyFAtomsAndF

/-- At the F density ka·aa/(kb·mm), the rate R₂ of F capture equals the rate R₁ of F production, for any positive NO density. -/
theorem quasi_steady_f_capture_rate_eq_production_rate (ka kb mm nn aa : ℝ) (hka : 0 < ka) (hkb : 0 < kb) (hmm : 0 < mm) (hnn : 0 < nn)
    (haa : 0 < aa) :
    kb * mm * nn * (ka * aa / (kb * mm)) = ka * nn * aa := by
  field_simp

/-- At the quasi-steady F density, the NO consumption rate R₁ + R₂ equals 2·ka·nn·aa, twice the rate of the first step. -/
theorem quasi_steady_no_consumption_eq_twice_first_step_rate (ka kb mm nn aa : ℝ) (hka : 0 < ka) (hkb : 0 < kb) (hmm : 0 < mm) (hnn : 0 < nn)
    (haa : 0 < aa) :
    ka * nn * aa + kb * mm * nn * (ka * aa / (kb * mm)) = 2 * ka * nn * aa := by
  field_simp
  ring

/-- For rr ≠ 2, the reciprocal of the nonzero dimensionless F₂ decay rate x(rr − 2 + 2x) splits into the partial fractions (1/x − 2/(rr − 2 + 2x))/(rr − 2). -/
theorem reciprocal_f2_decay_rate_partial_fractions (x rr : ℝ) (hx : 0 < x) (hrr : 0 < rr) (hne : x * (rr - 2 + 2 * x) ≠ 0)
    (hne1 : rr - 2 ≠ 0) (hne2 : rr - 2 + 2 * x ≠ 0) :
    1 / (x * (rr - 2 + 2 * x)) = (1 / x - 2 / (rr - 2 + 2 * x)) / (rr - 2) := by
  grind

/-- The function x(v) = (rr − 2)/(rr·exp((rr − 2)v) − 2) satisfies the F₂ decay equation dx/dv = −x(rr − 2 + 2x) at every positive time v at which its denominator is nonzero. -/
theorem f2_decay_law_satisfies_rate_equation (v rr : ℝ) (hv : 0 < v) (hrr : 0 < rr) (hne : rr * exp ((rr - 2) * v) - 2 ≠ 0) :
    deriv (fun v ↦ (rr - 2) / (rr * exp ((rr - 2) * v) - 2)) v = (-(rr - 2)) / (rr * exp ((rr - 2) * v) - 2) * (rr - 2 + 2 * (rr - 2) / (rr * exp ((rr - 2) * v) - 2)) := by
  have hder : HasDerivAt (fun v ↦ (rr - 2) / (rr * exp ((rr - 2) * v) - 2)) _ v :=
    (hasDerivAt_const _ (rr - 2)).fun_div ((((hasDerivAt_id' _).const_mul (rr - 2)).exp.const_mul rr).sub_const 2) hne
  rw [hder.deriv]
  field_simp
  ring

/-- For v > 0, the function x(v) = 1/(1 + 2v) satisfies dx/dv = −2x², the F₂ decay equation for the starting ratio rr = 2. -/
theorem stoichiometric_f2_decay_law_satisfies_rate_equation (v : ℝ) (hv : 0 < v) :
    deriv (fun v ↦ 1 / (1 + 2 * v)) v = (-2) * (1 / (1 + 2 * v)) ^ 2 := by
  have hder : HasDerivAt (fun v ↦ 1 / (1 + 2 * v)) _ v :=
    (hasDerivAt_const _ 1).fun_div (((hasDerivAt_id' _).const_mul 2).const_add 1) (by positivity)
  rw [hder.deriv]
  field_simp
  ring

end QuasiSteadyFAtomsAndF
